import Mathlib

/-!
# Ambipolar diffusion in a plasma slab and the density corrections near the wall

A plasma slab of electrons and singly charged positive ions obeys drift–diffusion. At position x from the midplane, the quasineutral density is nn = ns·cos(b·x), with central density ns and b = π/(slab width). Ef is the ambipolar electric field, ui and ue are the ion and electron mobilities, Di and De their diffusion coefficients, and Dam the ambipolar diffusion coefficient.

Near the wall quasineutrality fails. With Einstein relations, Boltzmann electrons (ui/ue → 0) and constant ion flux, the scaled potential Φ and scaled densities Nᵢ and Nₑ = exp(Φ) obey Poisson's equation Φ″ = Nₑ−Nᵢ and the ion flux equation Nᵢ′+theta·Nᵢ·Φ′ = 1+theta. Primes denote derivatives with respect to the scaled wall distance ξ, and theta is the electron-to-ion temperature ratio. The coefficients asol and bsol belong to the large-ξ ansatz Nₑ ≈ ξ+asol/ξ², Nᵢ ≈ ξ+bsol/ξ².
-/

open Real

namespace AmbipolarDiffusionInAPlasmaSlab

/-- For the cosine profile, at x > 0 where nn ≠ 0, the ion flux ui·nn·Ef − Di·d(nn)/dx in the field Ef = −(De − Di)/(ue + ui)·(d(nn)/dx)/nn equals −Dam·d(nn)/dx, with Dam = (ui·De + ue·Di)/(ui + ue). -/
theorem ion_flux_eq_ambipolar_diffusion_flux (x b ui ue Di De ns Dam nn Ef : ℝ) (hx : 0 < x) (hb : 0 < b) (hui : 0 < ui)
    (hue : 0 < ue) (hDi : 0 < Di) (hDe : 0 < De) (hns : 0 < ns) (hne : nn ≠ 0)
    (eDam : Dam = (ui * De + ue * Di) / (ui + ue)) (enn : nn = ns * cos (b * x))
    (eEf : Ef = (-(De - Di)) / (ue + ui) * deriv (fun x ↦ ns * cos (b * x)) x / nn) :
    ui * nn * Ef - Di * deriv (fun x ↦ ns * cos (b * x)) x = (-Dam) * deriv (fun x ↦ ns * cos (b * x)) x := by
  subst eEf enn eDam
  have hder : HasDerivAt (fun x ↦ ns * cos (b * x)) _ x :=
    ((hasDerivAt_id' _).const_mul b).cos.const_mul ns
  rw [hder.deriv]
  grind

/-- For the cosine profile, at x > 0 where nn ≠ 0, the electron flux −ue·nn·Ef − De·d(nn)/dx in the ambipolar field Ef also equals −Dam·d(nn)/dx. -/
theorem electron_flux_eq_ambipolar_diffusion_flux (x b ui ue Di De ns Dam nn Ef : ℝ) (hx : 0 < x) (hb : 0 < b) (hui : 0 < ui)
    (hue : 0 < ue) (hDi : 0 < Di) (hDe : 0 < De) (hns : 0 < ns) (hne : nn ≠ 0)
    (eDam : Dam = (ui * De + ue * Di) / (ui + ue)) (enn : nn = ns * cos (b * x))
    (eEf : Ef = (-(De - Di)) / (ue + ui) * deriv (fun x ↦ ns * cos (b * x)) x / nn) :
    (-ue) * nn * Ef - De * deriv (fun x ↦ ns * cos (b * x)) x = (-Dam) * deriv (fun x ↦ ns * cos (b * x)) x := by
  subst eEf enn eDam
  have hder : HasDerivAt (fun x ↦ ns * cos (b * x)) _ x :=
    ((hasDerivAt_id' _).const_mul b).cos.const_mul ns
  rw [hder.deriv]
  grind

/-- For theta > 0, the coefficients asol = (theta − 2)/(2(1 + theta)) and bsol = 3·theta/(2(1 + theta)) satisfy bsol − asol = 1, the condition from Poisson's equation at order ξ⁻². -/
theorem wall_layer_coefficients_satisfy_poisson_condition (theta asol bsol : ℝ) (htheta : 0 < theta)
    (easol : asol = (theta - 2) / (2 * (1 + theta)))
    (ebsol : bsol = 3 * theta / (2 * (1 + theta))) :
    bsol - asol = 1 := by
  subst ebsol easol
  field_simp
  ring

/-- For theta > 0, the coefficients asol = (theta − 2)/(2(1 + theta)) and bsol = 3·theta/(2(1 + theta)) satisfy 2·bsol = theta·(bsol − 3·asol), the condition from the ion flux equation at order ξ⁻³. -/
theorem wall_layer_coefficients_satisfy_ion_flux_condition (theta asol bsol : ℝ) (htheta : 0 < theta)
    (easol : asol = (theta - 2) / (2 * (1 + theta)))
    (ebsol : bsol = 3 * theta / (2 * (1 + theta))) :
    2 * bsol = theta * (bsol - 3 * asol) := by
  subst ebsol easol
  ring

end AmbipolarDiffusionInAPlasmaSlab
